import Mathlib

/-!
# Methane release and hydrogen balance of a metal precursor on bare platinum

A precursor pulse on bare Pt leaves a uniform layer and releases methane as the only carbon-bearing product. The surface supplies no carbon. An oxygen pulse then burns the residue to CO₂ and H₂O, completely unless an unburned fraction f is stated.

Per adsorbed metal atom, the ligands bring cc carbon and hh hydrogen atoms, mm methane molecules leave, and xx is the net number of hydrogen atoms gained from outside the ligands. K is the number of adsorbed metal atoms on the reacting area. The counted molecules are u for CH₄ in the precursor pulse, and v for CO₂ and z for H₂O in the oxygen pulse. The counts give the methane release as cc·u/(u + v) and the net hydrogen gain as cc·(4u + 2z)/(u + v) − hh. In a closed budget, no external hydrogen enters and methane is the sole product.
-/

open Real

namespace MethaneReleaseAndHydrogenBalanceOf

/-- The methane count times the number of ligand carbons per metal atom, divided by the sum of the methane and CO₂ counts, equals the methane release per metal atom. -/
theorem methane_release_from_carbon_counts (K mm cc : ℝ) (hK : 0 < K) (hmm : 0 < mm) (hcc : 0 < cc)
    (hne : K * mm + K * (cc - mm) ≠ 0) :
    cc * K * mm / (K * mm + K * (cc - mm)) = mm := by
  grind

/-- The hydrogen counted in methane and water, scaled to one metal atom by the carbon count, exceeds the ligand hydrogen by exactly the net hydrogen gain xx. -/
theorem net_hydrogen_gain_from_gas_counts (K mm xx cc hh : ℝ) (hK : 0 < K) (hmm : 0 < mm) (hxx : 0 < xx) (hcc : 0 < cc)
    (hhh : 0 < hh) (hne : K * mm + K * (cc - mm) ≠ 0) :
    cc * (4 * K * mm + K * (hh + xx - 4 * mm)) / (K * mm + K * (cc - mm)) - hh = xx := by
  grind

/-- The derivative of the inferred methane release with respect to the methane count is the number of carbons left in the residue per metal atom, divided by the sum of the methane and CO₂ counts. -/
theorem deriv_methane_release_wrt_methane_count (cc u v : ℝ) (hcc : 0 < cc) (hu : 0 < u) (hv : 0 < v) :
    deriv (fun u ↦ cc * u / (u + v)) u = (cc - cc * u / (u + v)) / (u + v) := by
  have hder : HasDerivAt (fun u ↦ cc * u / (u + v)) _ u :=
    ((hasDerivAt_id' _).const_mul cc).fun_div ((hasDerivAt_id' _).add_const v) (by positivity)
  rw [hder.deriv]
  field_simp

/-- The derivative of the inferred net hydrogen gain with respect to the methane count is 4cc minus the total hydrogen counted per metal atom, divided by the sum of the methane and CO₂ counts. -/
theorem deriv_hydrogen_gain_wrt_methane_count (cc hh u v z : ℝ) (hcc : 0 < cc) (hhh : 0 < hh) (hu : 0 < u) (hv : 0 < v) (hz : 0 < z) :
    deriv (fun u ↦ cc * (4 * u + 2 * z) / (u + v) - hh) u = (4 * cc - cc * (4 * u + 2 * z) / (u + v)) / (u + v) := by
  have hder : HasDerivAt (fun u ↦ cc * (4 * u + 2 * z) / (u + v) - hh) _ u :=
    (((((hasDerivAt_id' _).const_mul 4).add_const (2 * z)).const_mul cc).fun_div ((hasDerivAt_id' _).add_const v) (by positivity)).sub_const hh
  rw [hder.deriv]
  field_simp

/-- If the budget is closed but a fraction f of the residue stays unburned with unchanged composition, the net hydrogen gain inferred from the counts is f·mm·(4cc − hh)/(cc − f·(cc − mm)). -/
theorem apparent_hydrogen_gain_from_unburned_residue (mm cc hh f : ℝ) (hmm : 0 < mm) (hcc : 0 < cc) (hhh : 0 < hh) (hf : 0 < f)
    (hne : cc - f * (cc - mm) ≠ 0) :
    cc * (4 * mm + (1 - f) * (hh - 4 * mm)) / (cc - f * (cc - mm)) - hh = f * mm * (4 * cc - hh) / (cc - f * (cc - mm)) := by
  field_simp
  ring

end MethaneReleaseAndHydrogenBalanceOf
